import Mathlib

/-!
# Tension and gap of a touch-mode membrane pressure gauge

A pressure difference P presses a circular membrane of radius A onto a rigid, flat, frictionless, non-adhesive floor over a circle of radius B. The membrane has uniform, deflection-independent tension T per length, small slopes and no bending stiffness. At radial distance r, the free ring's deflection toward the floor is w(r) = P(A²−r²)/(4T) − PB²ln(A/r)/(2T). Force balance reads (T/r)·d(r·dw/dr)/dr = −P.

Before contact, a pressure difference Q produces the central sag W, giving the inferred tension N = QA²/(4W). With calibration factors K on pressures and L on lateral lengths, this becomes N = KQ(LA)²/(4W). In the last theorem alone, P means the pressure difference at which the centre first touches, determined from the contact radii; the inferred gap between rim and floor is g = WP/Q. All variables are positive.
-/

open Real

namespace TensionAndGapOfATouch

/-- The slope dw/dr = −(P/(2T))(r − B²/r) satisfies the radial force balance (T/r)·d(r·dw/dr)/dr = −P. -/
theorem ring_slope_satisfies_force_balance (r B P T : ℝ) (hr : 0 < r) (hB : 0 < B) (hP : 0 < P) (hT : 0 < T) :
    T * deriv (fun r ↦ r * ((-P) / (2 * T) * (r - B ^ 2 / r))) r / r = -P := by
  have hder : HasDerivAt (fun r ↦ r * ((-P) / (2 * T) * (r - B ^ 2 / r))) _ r :=
    (hasDerivAt_id' _).fun_mul (((hasDerivAt_id' _).fun_sub ((hasDerivAt_const _ (B ^ 2)).fun_div (hasDerivAt_id' _) (by positivity))).const_mul ((-P) / (2 * T)))
  rw [hder.deriv]
  field_simp
  ring

/-- The deflection profile w(r) of the free ring has the slope dw/dr = −(P/(2T))(r − B²/r). -/
theorem slope_of_ring_deflection (r A B P T : ℝ) (hr : 0 < r) (hA : 0 < A) (hB : 0 < B) (hP : 0 < P) (hT : 0 < T) :
    deriv (fun r ↦ P * (A ^ 2 - r ^ 2) / (4 * T) - P * B ^ 2 / (2 * T) * log (A / r)) r = (-P) / (2 * T) * (r - B ^ 2 / r) := by
  have hder : HasDerivAt (fun r ↦ P * (A ^ 2 - r ^ 2) / (4 * T) - P * B ^ 2 / (2 * T) * log (A / r)) _ r :=
    (((((hasDerivAt_id' _).fun_pow 2).const_sub (A ^ 2)).const_mul P).div_const (4 * T)).fun_sub ((((hasDerivAt_const _ A).fun_div (hasDerivAt_id' _) (by positivity)).log (by positivity)).const_mul (P * B ^ 2 / (2 * T)))
  rw [hder.deriv]
  field_simp
  ring

/-- The deflection profile w(r) of the free ring has zero slope at the edge of the contact circle, r = B. -/
theorem slope_vanishes_at_contact_edge (A B P T : ℝ) (hA : 0 < A) (hB : 0 < B) (hP : 0 < P) (hT : 0 < T) :
    deriv (fun r ↦ P * (A ^ 2 - r ^ 2) / (4 * T) - P * B ^ 2 / (2 * T) * log (A / r)) B = 0 := by
  have hder : HasDerivAt (fun r ↦ P * (A ^ 2 - r ^ 2) / (4 * T) - P * B ^ 2 / (2 * T) * log (A / r)) _ B :=
    (((((hasDerivAt_id' _).fun_pow 2).const_sub (A ^ 2)).const_mul P).div_const (4 * T)).fun_sub ((((hasDerivAt_const _ A).fun_div (hasDerivAt_id' _) (by positivity)).log (by positivity)).const_mul (P * B ^ 2 / (2 * T)))
  rw [hder.deriv]
  field_simp
  ring

/-- The inferred tension N = KQ(LA)²/(4W) has logarithmic sensitivity 1 to the pressure calibration factor: K·∂(ln N)/∂K = 1. -/
theorem tension_sensitivity_to_pressure_scale_eq_one (A Q W K L : ℝ) (hA : 0 < A) (hQ : 0 < Q) (hW : 0 < W) (hK : 0 < K) (hL : 0 < L) :
    K * deriv (fun K ↦ log (K * Q * (L * A) ^ 2 / (4 * W))) K = 1 := by
  have hder : HasDerivAt (fun K ↦ log (K * Q * (L * A) ^ 2 / (4 * W))) _ K :=
    ((((hasDerivAt_id' _).mul_const Q).mul_const ((L * A) ^ 2)).div_const (4 * W)).log (by positivity)
  rw [hder.deriv]
  field_simp

/-- The inferred tension N = KQ(LA)²/(4W) has logarithmic sensitivity 2 to the lateral calibration factor: L·∂(ln N)/∂L = 2. -/
theorem tension_sensitivity_to_lateral_scale_eq_two (A Q W K L : ℝ) (hA : 0 < A) (hQ : 0 < Q) (hW : 0 < W) (hK : 0 < K) (hL : 0 < L) :
    L * deriv (fun L ↦ log (K * Q * (L * A) ^ 2 / (4 * W))) L = 2 := by
  have hder : HasDerivAt (fun L ↦ log (K * Q * (L * A) ^ 2 / (4 * W))) _ L :=
    (((((hasDerivAt_id' _).mul_const A).fun_pow 2).const_mul (K * Q)).div_const (4 * W)).log (by positivity)
  rw [hder.deriv]
  field_simp
  ring

/-- The inferred tension N = KQ(LA)²/(4W) has logarithmic sensitivity −1 to the sag: W·∂(ln N)/∂W = −1. -/
theorem tension_sensitivity_to_sag_eq_neg_one (A Q W K L : ℝ) (hA : 0 < A) (hQ : 0 < Q) (hW : 0 < W) (hK : 0 < K) (hL : 0 < L) :
    W * deriv (fun W ↦ log (K * Q * (L * A) ^ 2 / (4 * W))) W = -1 := by
  have hder : HasDerivAt (fun W ↦ log (K * Q * (L * A) ^ 2 / (4 * W))) _ W :=
    ((hasDerivAt_const _ (K * Q * (L * A) ^ 2)).fun_div ((hasDerivAt_id' _).const_mul 4) (by positivity)).log (by positivity)
  rw [hder.deriv]
  field_simp
  ring

/-- The product of the inferred tension QA²/(4W) and the inferred gap WP/Q has zero derivative with respect to the sag W, at fixed A, Q and first-touch pressure P. -/
theorem tension_gap_product_insensitive_to_sag (A P Q W : ℝ) (hA : 0 < A) (hP : 0 < P) (hQ : 0 < Q) (hW : 0 < W) :
    deriv (fun W ↦ Q * A ^ 2 / (4 * W) * (W * P / Q)) W = 0 := by
  have hder : HasDerivAt (fun W ↦ Q * A ^ 2 / (4 * W) * (W * P / Q)) _ W :=
    ((hasDerivAt_const _ (Q * A ^ 2)).fun_div ((hasDerivAt_id' _).const_mul 4) (by positivity)).fun_mul (((hasDerivAt_id' _).mul_const P).div_const Q)
  rw [hder.deriv]
  field_simp
  ring

end TensionAndGapOfATouch
